import Mathlib

/-!
# Diffusion through a pinhole in a coating on a polymer sheet of finite thickness

A polymer sheet of thickness Ls carries an impermeable coating of zero thickness at z = 0, where z is depth. A permeant enters through an isolated circular pinhole of radius aa and diffuses steadily by Fick's law with constant diffusion coefficient Ds. Its concentration is fixed in the hole and on the back face z = Ls, with difference Δc. The excess over the back-face concentration is a superposition of Bessel modes of radial wavenumber k, each with depth profile sinh(k(Ls − z))/cosh(k·Ls).

The diffusion resistance is Δc/Q, where Q is the amount passing through the hole per unit time. For a half-space it is 1/(4·aa·Ds). To first order in aa/Ls, finite thickness multiplies it by 1 − 2·log 2·aa/(π·Ls), with log the natural logarithm. These two expressions are taken as given here.
-/

open Real

namespace DiffusionThroughAPinholeInA

/-- For positive k and Ls, minus the z-derivative of the depth profile sinh(k(Ls − z))/cosh(k·Ls) at the coated face z = 0 equals the wavenumber k. -/
theorem neg_deriv_depth_profile_at_coating_eq_wavenumber (k Ls : ℝ) (hk : 0 < k) (hLs : 0 < Ls) :
    -deriv (fun z ↦ sinh (k * (Ls - z)) / cosh (k * Ls)) 0 = k := by
  have hder : HasDerivAt (fun z ↦ sinh (k * (Ls - z)) / cosh (k * Ls)) _ 0 :=
    (((hasDerivAt_id' _).const_sub Ls).const_mul k).sinh.div_const (cosh (k * Ls))
  rw [hder.deriv]
  field_simp
  ring

/-- For positive Ls, aa and Ds, the first-order diffusion resistance (1 − 2·log 2·aa/(π·Ls))/(4·aa·Ds) equals the half-space resistance 1/(4·aa·Ds) minus log 2/(2π·Ds·Ls), a term that does not contain the hole radius. -/
theorem first_order_resistance_eq_half_space_minus_radius_independent_term (Ls aa Ds : ℝ) (hLs : 0 < Ls) (haa : 0 < aa) (hDs : 0 < Ds) :
    (1 - 2 * log 2 * aa / (π * Ls)) / (4 * aa * Ds) = 1 / (4 * aa * Ds) - log 2 / (2 * π * Ds * Ls) := by
  field_simp
  ring

end DiffusionThroughAPinholeInA
